import Mathlib

/-!
# Vacancy exponents at the critical and tricritical fixed points of the Potts model

A real-space renormalization of the q-state Potts model on the square lattice turns blocks without a dominant state into vacancies, so the flow needs a vacancy field ψ. Lengths are divided by eˡ after a flow time l. The premise is that near q = 4 the field obeys dψ/dl = A(ψ² + q − 4), with A = 1/π; the theorems allow any A > 0. For q < 4, put s = √(4 − q) > 0. With x standing for ψ, the flow rate is A(x² − s²). On the transition surface its fixed points are x = −s, the critical point, and x = s, the tricritical point. The derivative of the flow rate with respect to x at a fixed point is the exponent of the vacancy field there: negative means irrelevant, positive means relevant.
-/

open Real

namespace VacancyExponentsAtTheCriticalAnd

/-- At the critical fixed point x = −s, the derivative of the flow rate A(x² − s²) with respect to the vacancy field x equals −2As. -/
theorem vacancy_exponent_at_critical_point (A s : ℝ) (hA : 0 < A) (hs : 0 < s) :
    deriv (fun x ↦ A * (x ^ 2 - s ^ 2)) (-s) = (-2) * A * s := by
  have hder : HasDerivAt (fun x ↦ A * (x ^ 2 - s ^ 2)) _ (-s) :=
    (((hasDerivAt_id' _).fun_pow 2).sub_const (s ^ 2)).const_mul A
  rw [hder.deriv]
  ring

/-- At the tricritical fixed point x = s, the derivative of the flow rate A(x² − s²) with respect to the vacancy field x equals 2As. -/
theorem vacancy_exponent_at_tricritical_point (A s : ℝ) (hA : 0 < A) (hs : 0 < s) :
    deriv (fun x ↦ A * (x ^ 2 - s ^ 2)) s = 2 * A * s := by
  have hder : HasDerivAt (fun x ↦ A * (x ^ 2 - s ^ 2)) _ s :=
    (((hasDerivAt_id' _).fun_pow 2).sub_const (s ^ 2)).const_mul A
  rw [hder.deriv]
  ring

end VacancyExponentsAtTheCriticalAnd
